import Mathlib

/-!
# Lattice parameters and composition of a strained SiGe layer on Ge(001)

A uniform SiGe layer on Ge(001) is a linearly elastic cubic solid without shear, with a traction-free surface. Its lattice parameters are q in the plane and p along the normal; kk = 2C₁₂/C₁₁ is its elastic ratio. Vanishing normal stress gives p − a₀ = −kk·(q − a₀), where a₀ is the lattice parameter of the stress-free alloy.

For Ge fraction y, the model takes a₀ = (1−y)·a_Si + y·a_Ge − bb·y·(1−y). Here a_Si and a_Ge are the lattice parameters of the pure elements, dd = a_Ge − a_Si, and bb is the bowing parameter, taken positive, which puts a₀ below the straight line of Vegard's law. The symbol aa has two meanings: a₀ where it appears with kk, and a_Si where it appears with bb and dd.
-/

open Real

namespace LatticeParametersAndCompositionOfA

/-- If the normal lattice parameter is p = aa − kk·(q − aa), as for a traction-free surface, the weighted mean (p + kk·q)/(1 + kk) equals the stress-free lattice parameter aa. -/
theorem stress_free_parameter_from_strained_parameters (q kk aa : ℝ) (hq : 0 < q) (hkk : 0 < kk) (haa : 0 < aa) :
    (aa - kk * (q - aa) + kk * q) / (1 + kk) = aa := by
  field_simp
  ring

/-- The stress-free lattice parameter of the alloy with Ge fraction y, minus the silicon lattice parameter aa, equals y·(dd − bb + bb·y). -/
theorem lattice_parameter_excess_over_silicon_factored (bb aa dd y : ℝ) (hbb : 0 < bb) (haa : 0 < aa) (hdd : 0 < dd) (hy : 0 < y) :
    (1 - y) * aa + y * (aa + dd) - bb * y * (1 - y) - aa = y * (dd - bb + bb * y) := by
  ring

/-- With w = a₀ − a_Si = dd·y − bb·y·(1 − y), the discriminant (dd − bb)² + 4·bb·w of the quadratic equation for the Ge fraction equals the square of dd − bb·(1 − 2y), the slope of a₀ with respect to y. -/
theorem composition_discriminant_eq_slope_squared (bb dd y : ℝ) (hbb : 0 < bb) (hdd : 0 < dd) (hy : 0 < y) :
    (dd - bb) ^ 2 + 4 * bb * (dd * y - bb * y * (1 - y)) = (dd - bb * (1 - 2 * y)) ^ 2 := by
  ring

/-- The true Ge fraction y minus the estimate (a₀ − aa)/dd from Vegard's law equals bb·y·(1 − y)/dd, where aa is the silicon lattice parameter. -/
theorem vegard_composition_estimate_error (bb aa dd y : ℝ) (hbb : 0 < bb) (haa : 0 < aa) (hdd : 0 < dd) (hy : 0 < y) :
    y - ((1 - y) * aa + y * (aa + dd) - bb * y * (1 - y) - aa) / dd = bb * y * (1 - y) / dd := by
  field_simp
  ring

/-- At fixed lattice parameters p and q, the derivative of the inferred stress-free parameter a₀ = (p + kk·q)/(1 + kk) with respect to the elastic ratio kk is (q − a₀)/(1 + kk). -/
theorem stress_free_parameter_deriv_wrt_elastic_ratio (p q kk : ℝ) (hp : 0 < p) (hq : 0 < q) (hkk : 0 < kk) :
    deriv (fun kk ↦ (p + kk * q) / (1 + kk)) kk = (q - (p + kk * q) / (1 + kk)) / (1 + kk) := by
  have hder : HasDerivAt (fun kk ↦ (p + kk * q) / (1 + kk)) _ kk :=
    (((hasDerivAt_id' _).mul_const q).const_add p).fun_div ((hasDerivAt_id' _).const_add 1) (by positivity)
  rw [hder.deriv]
  field_simp

end LatticeParametersAndCompositionOfA
